import Mathlib

/-!
# Core polarisation: the field of a valence electron and ⟨1/distance⁴⟩ in a hydrogenic 2p orbital

In the core polarisation model, a spherical closed-shell core of polarisability α in an electric field f has energy −αf²/2 (atomic units). The core sits at the origin. A valence electron, of charge −1, is at Cartesian position (x, y, r): here r is its z coordinate, and its distance from the core is d = √(x² + y² + r²). The variable s is the z coordinate of an observation point (0, 0, s). The derivative with respect to s of the inverse distance to the electron is the z component of the electron's field there.

The electron's undamped field gives the one-electron energy −α⟨d⁻⁴⟩/2. For a hydrogenic orbital with nuclear charge Z and quantum numbers n and l ≥ 1, the formula ⟨d⁻⁴⟩ = Z⁴[3n² − l(l+1)] / [2n⁵(l−½)l(l+½)(l+1)(l+3/2)] is taken as given.
-/

open Real

namespace CorePolarisationTheFieldOfA

/-- For an electron at (x, y, r) with all three coordinates positive, the derivative with respect to s of its inverse distance from (0, 0, s), taken at s = 0, is r/d³ with d = √(x² + y² + r²). This is the z component of the electron's field at the core. -/
theorem electron_field_z_component_at_core (r x y : ℝ) (hr : 0 < r) (hx : 0 < x) (hy : 0 < y)
    (hne : √(x ^ 2 + y ^ 2 + (r - 0) ^ 2) ≠ 0) :
    deriv (fun s ↦ 1 / √(x ^ 2 + y ^ 2 + (r - s) ^ 2)) 0 = r / (√(x ^ 2 + y ^ 2 + r ^ 2)) ^ 3 := by
  have hder : HasDerivAt (fun s ↦ 1 / √(x ^ 2 + y ^ 2 + (r - s) ^ 2)) _ 0 :=
    (hasDerivAt_const _ 1).fun_div (((((hasDerivAt_id' _).const_sub r).fun_pow 2).const_add (x ^ 2 + y ^ 2)).sqrt (by positivity)) (by positivity)
  rw [hder.deriv]
  ring

/-- For n = 2 and l = 1, the hydrogenic formula for ⟨d⁻⁴⟩ evaluates to Z⁴/24. -/
theorem inverse_fourth_moment_formula_at_2p (Z : ℝ) (hZ : 0 < Z)
    (hne : 2 * 2 ^ 5 * (1 - 1 / 2) * 1 * (1 + 1 / 2) * (1 + 1) * (1 + 3 / 2) ≠ 0) :
    Z ^ 4 * (3 * 2 ^ 2 - 1 * (1 + 1)) / (2 * 2 ^ 5 * (1 - 1 / 2) * 1 * (1 + 1 / 2) * (1 + 1) * (1 + 3 / 2)) = Z ^ 4 / 24 := by
  ring

end CorePolarisationTheFieldOfA
